import Mathlib

/-!
# Surface loss of photoelectrons in silicon under a built-in drift field

Light enters p-type silicon through a surface with recombination velocity S. Electrons reaching depth d, a perfect sink, or created beyond it are collected. Transport is steady, one-dimensional and at low injection, without volume recombination, with constant diffusion coefficient D and drift velocity v away from the surface. Absorption is exponential with coefficient α, each photon creating one electron.

The dimensionless groups are b = vd/D, s = Sd/D and a = αd. With f(z) = (1−exp(−z))/z, surface-born electrons are collected with probability P₀ = 1/(1+s·f(b)). The total collected fraction is η = (1+s·f(a+b))/(1+s·f(b)), the loss is L = 1−η, and χ = 1−f(a+b)/f(b).

In the density theorems, x is depth divided by d and y is η. In the slow-surface theorem, x = f(a+b) and y = f(b). In the strong-drift theorems, y replaces exp(−b) as an independent variable.
-/

open Real

namespace SurfaceLossOfPhotoelectronsInSilicon

/-- The dimensionless electron density n(x) = y(1−exp(−b(1−x)))/b − (exp(−ax)−exp(−a−b(1−x)))/(a+b) has drift-diffusion flux b·n − dn/dx equal to y − exp(−ax). -/
theorem density_profile_satisfies_flux_equation (b a x y : ℝ) (hb : 0 < b) (ha : 0 < a) (hx : 0 < x) (hy : 0 < y) :
    b * (y * (1 - exp ((-b) * (1 - x))) / b - (exp ((-a) * x) - exp ((-a) - b * (1 - x))) / (a + b)) - deriv (fun x ↦ y * (1 - exp ((-b) * (1 - x))) / b - (exp ((-a) * x) - exp ((-a) - b * (1 - x))) / (a + b)) x = y - exp ((-a) * x) := by
  have hder : HasDerivAt (fun x ↦ y * (1 - exp ((-b) * (1 - x))) / b - (exp ((-a) * x) - exp ((-a) - b * (1 - x))) / (a + b)) _ x :=
    ((((((hasDerivAt_id' _).const_sub 1).const_mul (-b)).exp.const_sub 1).const_mul y).div_const b).fun_sub ((((hasDerivAt_id' _).const_mul (-a)).exp.fun_sub ((((hasDerivAt_id' _).const_sub 1).const_mul b).const_sub (-a)).exp).div_const (a + b))
  rw [hder.deriv]
  field_simp
  ring

/-- This density profile vanishes at the sink x = 1, written as n(1) + 1 = 1. -/
theorem density_profile_vanishes_at_sink (b a y : ℝ) (hb : 0 < b) (ha : 0 < a) (hy : 0 < y) :
    y * (1 - exp ((-b) * (1 - 1))) / b - (exp ((-a) * 1) - exp ((-a) - b * (1 - 1))) / (a + b) + 1 = 1 := by
  norm_num

/-- The loss 1 − η equals the product of 1 − P₀, the probability of losing a surface-born electron, and the factor χ. -/
theorem loss_factorises (b s a : ℝ) (hb : 0 < b) (hs : 0 < s) (ha : 0 < a) (hne : 1 + s * (1 - exp (-b)) / b ≠ 0)
    (hne1 : (1 - exp (-b)) / b ≠ 0) :
    1 - (1 + s * (1 - exp ((-a) - b)) / (a + b)) / (1 + s * (1 - exp (-b)) / b) = (1 - 1 / (1 + s * (1 - exp (-b)) / b)) * (1 - (1 - exp ((-a) - b)) / (a + b) / ((1 - exp (-b)) / b)) := by
  grind

/-- With exp(−b) in P₀ replaced by y, the derivative of P₀ with respect to y at y = 0, at fixed b and s, is 1/(1+s/b) times s/(b+s). -/
theorem strong_drift_first_order_coefficient_of_surface_collection (b s : ℝ) (hb : 0 < b) (hs : 0 < s) (hne : 1 + s / b * (1 - 0) ≠ 0) :
    deriv (fun y ↦ 1 / (1 + s / b * (1 - y))) 0 = 1 / (1 + s / b) * s / (b + s) := by
  have hder : HasDerivAt (fun y ↦ 1 / (1 + s / b * (1 - y))) _ 0 :=
    (hasDerivAt_const _ 1).fun_div ((((hasDerivAt_id' _).const_sub 1).const_mul (s / b)).const_add 1) (by positivity)
  rw [hder.deriv]
  field_simp
  ring

/-- The derivative of the loss with respect to s at s = 0 is (1 − x/y)·y, that is, χ·f(b). -/
theorem slow_surface_slope_of_loss (x y : ℝ) (hx : 0 < x) (hy : 0 < y) (hne : 1 + 0 * y ≠ 0) :
    deriv (fun s ↦ 1 - (1 + s * x) / (1 + s * y)) 0 = (1 - x / y) * y := by
  have hder : HasDerivAt (fun s ↦ 1 - (1 + s * x) / (1 + s * y)) _ 0 :=
    ((((hasDerivAt_id' _).mul_const x).const_add 1).fun_div (((hasDerivAt_id' _).mul_const y).const_add 1) (by positivity)).const_sub 1
  rw [hder.deriv]
  field_simp
  ring

/-- The factor χ equals a/(a+b) times 1 − b·f(a)/(exp(b)−1). -/
theorem loss_factor_chi_rearranged (b a : ℝ) (hb : 0 < b) (ha : 0 < a) (hne : (1 - exp (-b)) / b ≠ 0) (hne1 : exp b - 1 ≠ 0) :
    1 - (1 - exp ((-a) - b)) / (a + b) / ((1 - exp (-b)) / b) = a / (a + b) * (1 - b * ((1 - exp (-a)) / a) / (exp b - 1)) := by
  simp only [Real.exp_add, Real.exp_sub, Real.exp_neg]
  field_simp
  ring

/-- With exp(−b) replaced by 0, the loss becomes L∞ = s/(s+b) · a/(a+b). -/
theorem strong_drift_leading_term_of_loss (b s a : ℝ) (hb : 0 < b) (hs : 0 < s) (ha : 0 < a) (hne : 1 + s * (1 - 0) / b ≠ 0) :
    1 - (1 + s * (1 - 0 * exp (-a)) / (a + b)) / (1 + s * (1 - 0) / b) = s / (s + b) * a / (a + b) := by
  field_simp
  ring

/-- With exp(−b) in the loss replaced by y, the derivative of the loss with respect to y at y = 0, at fixed b, s and a, is −L∞·b·(f(a) + 1/(b+s)), where L∞ = s/(s+b) · a/(a+b). -/
theorem strong_drift_first_order_coefficient_of_loss (b s a : ℝ) (hb : 0 < b) (hs : 0 < s) (ha : 0 < a) (hne : 1 + s * (1 - 0) / b ≠ 0) :
    deriv (fun y ↦ 1 - (1 + s * (1 - y * exp (-a)) / (a + b)) / (1 + s * (1 - y) / b)) 0 = (-(s / (s + b))) * (a / (a + b)) * b * ((1 - exp (-a)) / a + 1 / (b + s)) := by
  have hder : HasDerivAt (fun y ↦ 1 - (1 + s * (1 - y * exp (-a)) / (a + b)) / (1 + s * (1 - y) / b)) _ 0 :=
    (((((((hasDerivAt_id' _).mul_const (exp (-a))).const_sub 1).const_mul s).div_const (a + b)).const_add 1).fun_div (((((hasDerivAt_id' _).const_sub 1).const_mul s).div_const b).const_add 1) (by positivity)).const_sub 1
  rw [hder.deriv]
  field_simp
  ring

end SurfaceLossOfPhotoelectronsInSilicon
